import Mathlib

/-!
# Seam Length in a Trench Filled by Copper Growth

A long trench with vertical walls and a flat floor has width w and depth d. Copper grows on walls and floor from the same moment and stays where it is deposited. The fronts in the trench stay flat, and both walls grow at the same speed. The floor grows rho times as fast as the walls, with rho constant; in the first theorem this ratio is 1. The variable q is the film thickness on each wall. The open area of the cross-section below the trench mouth is then (w − 2q)(d − rho·q). The wall films meet at q = w/2, provided the floor film has not reached the mouth before. At that moment the floor front has shrunk to zero, and minus half the derivative of the open area with respect to q is the length of the central seam.
-/

open Real

namespace SeamLengthInATrenchFilled

/-- When floor and walls grow equally fast, half the rate at which the open area shrinks with film thickness, taken at wall thickness w/2, is d − w/2. -/
theorem seam_length_from_area_loss_equal_growth (w d : ℝ) (hw : 0 < w) (hd : 0 < d) :
    (-deriv (fun q ↦ (w - 2 * q) * (d - q)) (w / 2)) / 2 = d - w / 2 := by
  have hder : HasDerivAt (fun q ↦ (w - 2 * q) * (d - q)) _ (w / 2) :=
    (((hasDerivAt_id' _).const_mul 2).const_sub w).fun_mul ((hasDerivAt_id' _).const_sub d)
  rw [hder.deriv]
  ring

/-- When the floor grows rho times as fast as the walls, half the rate at which the open area shrinks with wall film thickness, taken at wall thickness w/2, is d − rho·w/2. -/
theorem seam_length_from_area_loss_with_floor_speed_ratio (w d rho : ℝ) (hw : 0 < w) (hd : 0 < d) (hrho : 0 < rho) :
    (-deriv (fun q ↦ (w - 2 * q) * (d - rho * q)) (w / 2)) / 2 = d - rho * w / 2 := by
  have hder : HasDerivAt (fun q ↦ (w - 2 * q) * (d - rho * q)) _ (w / 2) :=
    (((hasDerivAt_id' _).const_mul 2).const_sub w).fun_mul (((hasDerivAt_id' _).const_mul rho).const_sub d)
  rw [hder.deriv]
  ring

end SeamLengthInATrenchFilled
